import Mathlib

/-!
# Lasso selection with two true sensors and a decoy

The lasso minimises ‖y − Xb‖²/(2n) + λ∑|bⱼ| over n runs, with sensor readings centred and scaled to unit variance. Two true sensors have correlation cc > 0 with each other, and both act on the response y with the same coefficient bt > 0. A decoy sensor without any effect of its own has correlation r > 0 with each of them. There is no noise. The symbol l0s is the penalty λ = bt(1 + cc − 2r²)/(1 − r), and the residual correlation of a sensor is its component of Xᵀ(y − Xb)/n.

In the second theorem the true sensors are the temperatures T₁ and T₂ of two furnace zones, with equal variance and correlation cc. A thermocouple between them reads aT₁ + (1 − a)T₂ plus a local disturbance, where a is the weight of the first zone.
-/

open Real

namespace LassoSelectionWithTwoTrueSensors

/-- At the penalty l0s, with the coefficients of both true sensors at zero and that of the decoy at 2·r·bt − l0s, the residual correlation of each true sensor equals the penalty. -/
theorem true_sensor_residual_correlation_eq_penalty_at_l0s (cc r bt l0s : ℝ) (hcc : 0 < cc) (hr : 0 < r) (hbt : 0 < bt) (hne : 1 - r ≠ 0)
    (el0s : l0s = bt * (1 + cc - 2 * r ^ 2) / (1 - r)) :
    bt * (1 + cc) - r * (2 * r * bt - l0s) = l0s := by
  subst el0s
  field_simp
  ring

/-- The variance of the thermocouple reading without its disturbance, in units of the variance of a zone temperature, minus the squared difference of the two zone weights equals 2a(1 − a)(1 + cc). -/
theorem mixed_reading_variance_sub_sq_weight_difference (cc a : ℝ) (hcc : 0 < cc) (ha : 0 < a) :
    1 - 2 * a * (1 - a) * (1 - cc) - (2 * a - 1) ^ 2 = 2 * a * (1 - a) * (1 + cc) := by
  ring

end LassoSelectionWithTwoTrueSensors
